import Mathlib

/-!
# Error factor of diffusion-accelerated source iteration for gray phonons

The steady, linearised, one-dimensional phonon Boltzmann equation in the relaxation-time approximation is solved by source iteration: a sweep over all directions at frozen lattice temperature, then a temperature update. The phonons are gray (a single mean free path) and the medium is infinite. Diffusion synthetic acceleration adds a correction from a diffusion equation after each sweep.

For a sinusoidal temperature error, x > 0 is the wavenumber times the mean free path. The factor by which one sweep multiplies this error is gr = arctan x / x. The factor for a sweep followed by the diffusion correction is om = gr − 3(1 − gr)/x². Both formulas are premises. The auxiliary function hh = x(9 + 7x²)/((1 + x²)(9 + x²)) − arctan x appears in the derivative of the accelerated factor with respect to x.
-/

open Real

namespace ErrorFactorOfDiffusionAcceleratedSource

/-- For gray phonons, the error factor of one sweep followed by the diffusion correction equals ((3 + x²) arctan x − 3x)/x³. -/
theorem accelerated_error_factor_closed_form (x gr om : ℝ) (hx : 0 < x) (egr : gr = arctan x / x)
    (eom : om = gr - 3 * (1 - gr) / x ^ 2) :
    om = ((3 + x ^ 2) * arctan x - 3 * x) / x ^ 3 := by
  subst eom egr
  field_simp
  ring

/-- The derivative of the accelerated gray error factor with respect to x, the wavenumber times the mean free path, equals (9 + x²)/x⁴ times the auxiliary function hh. -/
theorem deriv_accelerated_error_factor (x hh : ℝ) (hx : 0 < x)
    (ehh : hh = x * (9 + 7 * x ^ 2) / ((1 + x ^ 2) * (9 + x ^ 2)) - arctan x) :
    deriv (fun x ↦ arctan x / x - 3 * (1 - arctan x / x) / x ^ 2) x = (9 + x ^ 2) / x ^ 4 * hh := by
  subst ehh
  have hder : HasDerivAt (fun x ↦ arctan x / x - 3 * (1 - arctan x / x) / x ^ 2) _ x :=
    ((hasDerivAt_id' _).arctan.fun_div (hasDerivAt_id' _) (by positivity)).fun_sub (((((hasDerivAt_id' _).arctan.fun_div (hasDerivAt_id' _) (by positivity)).const_sub 1).const_mul 3).fun_div ((hasDerivAt_id' _).fun_pow 2) (by positivity))
  rw [hder.deriv]
  field_simp
  ring

end ErrorFactorOfDiffusionAcceleratedSource
